import Mathlib

/-!
# Gap sensitivity of a moving-gate transistor

A movable gate hangs over an n-channel transistor, separated from its fully depleted film by an empty gap and an oxide without fixed charge. The channel is long, with constant mobility and drift current; the pinched-off length is neglected in saturation.

gp is the gap, d the oxide thickness, er the oxide's relative permittivity, e0 the vacuum permittivity and xe = gp + d/er the effective gap. Q is the magnitude of the film's depletion charge per area, independent of gp. V0 is the flat-band voltage plus twice the Fermi potential, vt the threshold voltage, vgate the gate voltage and cur the saturation current. muc is the electron mobility; W and L are the channel's width and length.

For comparing two values a and b of the effective gap, such as gp + d/er and gp + d, fd = Q/e0 is the gap field due to the depletion charge and uu = vgate − V0.
-/

open Real

namespace GapSensitivityOfAMovingGate

/-- The derivative of the threshold voltage with respect to the gap equals (vt − V0)/xe. -/
theorem deriv_threshold_voltage_wrt_gap (gp d er e0 Q V0 xe vt : ℝ) (hgp : 0 < gp) (hd : 0 < d) (her : 0 < er) (he0 : 0 < e0)
    (hQ : 0 < Q) (hV0 : 0 < V0) (exe : xe = gp + d / er) (evt : vt = V0 + Q * xe / e0) :
    deriv (fun gp ↦ V0 + Q * (gp + d / er) / e0) gp = (vt - V0) / xe := by
  subst evt exe
  have hder : HasDerivAt (fun gp ↦ V0 + Q * (gp + d / er) / e0) _ gp :=
    ((((hasDerivAt_id' _).add_const (d / er)).const_mul Q).div_const e0).const_add V0
  rw [hder.deriv]
  field_simp
  ring

/-- At fixed gate voltage, the derivative of the saturation current with respect to the gap, divided by the current, equals −(1/xe)·(1 + 2(vt − V0)/(vgate − vt)). -/
theorem relative_gap_sensitivity_of_saturation_current (gp d er e0 Q V0 vgate muc W L xe vt cur : ℝ) (hgp : 0 < gp) (hd : 0 < d) (her : 0 < er)
    (he0 : 0 < e0) (hQ : 0 < Q) (hV0 : 0 < V0) (hvgate : 0 < vgate) (hmuc : 0 < muc)
    (hW : 0 < W) (hL : 0 < L) (hne : cur ≠ 0) (hne1 : vgate - vt ≠ 0)
    (exe : xe = gp + d / er) (evt : vt = V0 + Q * xe / e0)
    (ecur : cur = muc * W * e0 / (2 * L * xe) * (vgate - vt) ^ 2) :
    deriv (fun gp ↦ muc * W * e0 / (2 * L * (gp + d / er)) * (vgate - (V0 + Q * (gp + d / er) / e0)) ^ 2) gp / cur = (-(1 / xe)) * (1 + 2 * (vt - V0) / (vgate - vt)) := by
  subst ecur evt exe
  have hder : HasDerivAt (fun gp ↦ muc * W * e0 / (2 * L * (gp + d / er)) * (vgate - (V0 + Q * (gp + d / er) / e0)) ^ 2) _ gp :=
    ((hasDerivAt_const _ (muc * W * e0)).fun_div (((hasDerivAt_id' _).add_const (d / er)).const_mul (2 * L)) (by positivity)).fun_mul (((((((hasDerivAt_id' _).add_const (d / er)).const_mul Q).div_const e0).const_add V0).const_sub vgate).fun_pow 2)
  rw [hder.deriv]
  grind

/-- With the relative current sensitivity taken with reversed sign, 1/x + 2·fd/(uu − fd·x) for an effective gap x, its value at b minus its value at a equals b − a times a prefactor. This prefactor is 2·fd² divided by the product of the two overdrives uu − fd·a and uu − fd·b, minus 1/(a·b). -/
theorem sensitivity_difference_between_two_effective_gaps (a b fd uu : ℝ) (ha : 0 < a) (hb : 0 < b) (hfd : 0 < fd) (huu : 0 < uu)
    (hne : uu - fd * b ≠ 0) (hne1 : uu - fd * a ≠ 0)
    (hne2 : (uu - fd * a) * (uu - fd * b) ≠ 0) :
    1 / b + 2 * fd / (uu - fd * b) - 1 / a - 2 * fd / (uu - fd * a) = (b - a) * (2 * fd ^ 2 / ((uu - fd * a) * (uu - fd * b)) - 1 / (a * b)) := by
  grind

end GapSensitivityOfAMovingGate
